import Mathlib

/-!
# Free energy and supersaturation for a liquid drop on an ion

A liquid drop condenses from ideal vapour around an ion of charge q at its centre. The liquid is incompressible, with molecular volume v, and a linear dielectric of relative permittivity εᵣ. The surface tension gs does not depend on radius or charge, and e0 is the permittivity of the vapour.

The length rs is the drop radius at which the supersaturation S needed for a stationary free energy is largest. It obeys rs³ = q²(1 − 1/εᵣ)/(16π²·e0·gs), and the logarithm of that largest supersaturation is L = 3·gs·v/(2kT·rs), with temperature T and Boltzmann constant k. The symbols x and y both denote a drop radius divided by rs, and s = ln S / L.
-/

open Real

namespace FreeEnergyAndSupersaturationForA

/-- The radius-dependent part of the drop's free energy, the sum of the condensation, surface and electrostatic terms, equals 4π·gs·rs² times the dimensionless function x² − s·x³/2 + 1/(2x). -/
theorem drop_free_energy_eq_reduced_form (x s e0 gs rs : ℝ) (hx : 0 < x) (hs : 0 < s) (he0 : 0 < e0) (hgs : 0 < gs) (hrs : 0 < rs) :
    (-(4 * π * (x * rs) ^ 3 / 3)) * (3 * gs * s / (2 * rs)) + 4 * π * (x * rs) ^ 2 * gs + 16 * π ^ 2 * e0 * gs * rs ^ 3 / (8 * π * e0 * x * rs) = 4 * π * gs * rs ^ 2 * (x ^ 2 - s * x ^ 3 / 2 + 1 / (2 * x)) := by
  field_simp
  ring

/-- In units of gs·v/(kT), the value of ln S given by the reduced stationarity condition at drop radius y·rs equals the Kelvin value 2/(y·rs) for an uncharged drop times the ion's factor 1 − 1/(4y³). -/
theorem stationary_log_supersaturation_eq_kelvin_mul_ion_factor (y rs : ℝ) (hy : 0 < y) (hrs : 0 < rs) :
    3 / (2 * rs) * (4 / (3 * y) - 1 / (3 * y ^ 4)) = 2 / (y * rs) * (1 - 1 / (4 * y ^ 3)) := by
  ring

end FreeEnergyAndSupersaturationForA
